import Mathlib

/-!
# Constraint counting in networks of rigid units

A network in d dimensions is built from identical rigid units that are joined at common vertices and turn freely about them. Each unit has V vertices, and a vertex is shared by C units on average. The network is represented by a periodic cell whose d cell vectors are free to change. Constraints are the independent linear conditions on the vertex velocities that keep a unit rigid. The freedom per vertex is the number of vertex coordinates minus the number of constraints, divided by the number of vertices.

The symbol q has two meanings. In the theorems on the constraints per unit and the freedom per vertex, q is the number of dimensions spanned by the vertices of one unit. In the theorem on the velocity components of the cell, q is the number of vertices in the cell.
-/

open Real

namespace ConstraintCountingInNetworksOfRigid

/-- The number of constraints per unit, d V − d (q + 1) + q (q + 1)/2, is the sum of a part within the span of the unit, q V − q (q + 1)/2, and a part that keeps surplus vertices in that span, (d − q)(V − q − 1). -/
theorem constraints_per_unit_split_by_span (d q V : ℝ) (hd : 0 < d) (hq : 0 < q) (hV : 0 < V) :
    d * V - d * (q + 1) + q * (q + 1) / 2 = q * V - q * (q + 1) / 2 + (d - q) * (V - q - 1) := by
  ring

/-- The freedom per vertex, d minus C/V times the number of constraints per unit, equals d − C [q − q (q + 1)/(2V) + (d − q)(V − q − 1)/V]. -/
theorem freedom_per_vertex_split_by_span (d q V C : ℝ) (hd : 0 < d) (hq : 0 < q) (hV : 0 < V) (hC : 0 < C) :
    d - C * (d * V - d * (q + 1) + q * (q + 1) / 2) / V = d - C * (q - q * (q + 1) / (2 * V) + (d - q) * (V - q - 1) / V) := by
  field_simp
  ring

/-- The d q + d² velocity components of the vertices and cell vectors, less the d (d + 1)/2 rigid-body motions of the whole network, leave d q + d (d − 1)/2. -/
theorem cell_velocity_components_minus_rigid_motions (d q : ℝ) (hd : 0 < d) (hq : 0 < q) :
    d * q + d ^ 2 - d * (d + 1) / 2 = d * q + d * (d - 1) / 2 := by
  ring

end ConstraintCountingInNetworksOfRigid
